import Mathlib

/-!
# Strain energy of lamellae parallel to a film

A film of thickness d consists of flat AB block copolymer lamellae stacked parallel to its walls. Both blocks fill equal volumes, and the melt is incompressible and strongly segregated. The stack contains p periods, all of the same length d/p. L0 is the equilibrium period in bulk, and g is the energy per area of an A–B interface.

At period L, the free energy per volume is taken as 2·g/L + g·L²/L0³. The first term is the energy of the A–B interfaces, and the second is the stretching energy of the blocks, treated as Gaussian chains. Wall energies are not included.
-/

open Real

namespace StrainEnergyOfLamellaeParallelTo

/-- The derivative of the free energy per volume with respect to the period L is zero at L = L0. -/
theorem free_energy_stationary_at_bulk_period (L0 g : ℝ) (hL0 : 0 < L0) (hg : 0 < g) :
    deriv (fun L ↦ 2 * g / L + g * L ^ 2 / L0 ^ 3) L0 = 0 := by
  have hder : HasDerivAt (fun L ↦ 2 * g / L + g * L ^ 2 / L0 ^ 3) _ L0 :=
    ((hasDerivAt_const _ (2 * g)).fun_div (hasDerivAt_id' _) (by positivity)).fun_add ((((hasDerivAt_id' _).fun_pow 2).const_mul g).div_const (L0 ^ 3))
  rw [hder.deriv]
  field_simp
  ring

/-- At the bulk period L0, the free energy per volume equals 3·g/L0. -/
theorem free_energy_at_bulk_period (L0 g : ℝ) (hL0 : 0 < L0) (hg : 0 < g) :
    2 * g / L0 + g * L0 ^ 2 / L0 ^ 3 = 3 * g / L0 := by
  field_simp
  ring

/-- Per film area, the free energy of a stack of p equal periods in a film of thickness d exceeds that of the same volume of lamellae with period L0 by g·p·(s − 1)²·(s + 2). Here s = d/(p·L0) is the ratio of the actual period to the bulk period. -/
theorem strain_cost_of_parallel_stack (L0 g d p : ℝ) (hL0 : 0 < L0) (hg : 0 < g) (hd : 0 < d) (hp : 0 < p) :
    d * (2 * g / (d / p) + g * (d / p) ^ 2 / L0 ^ 3 - (2 * g / L0 + g * L0 ^ 2 / L0 ^ 3)) = g * p * (d / (p * L0) - 1) ^ 2 * (d / (p * L0) + 2) := by
  field_simp
  ring

end StrainEnergyOfLamellaeParallelTo
